import Mathlib

/-!
# Stability of the 3×1 hydrogen phase on Ge(100) in a ring model

Hydrogen on Ge(100) has 2×1, 3×1 and 1×1 phases with coverages 1, 4/3 and 2 and energies g1, g3 and g2 per surface atom, respectively. A surface row is modelled as a ring of ndim monohydride dimers D (two Ge, energy sd) and nmon dihydrides M (one Ge, energy sm), each unit holding two H. Each of the nx D–M contacts costs sv, an M–M contact sw, a D–D contact nothing; there are ndim − nx/2 D–D and nmon − nx/2 M–M contacts. The grand potential Ω is the energy minus the hydrogen chemical potential smu times the H count. Define j = sw/2 − sv, s = smu − (sm + sw − sd/2) and b = j/kT, with kT the thermal energy. Arrangements have weight exp(−Ω/kT). A six-atom ring has 2 DDD, 3 DMDM (3×1), 6 DDMM, 6 DMMMM and 1 MMMMMM arrangements.
-/

open Real

namespace StabilityOfTheHydrogenPhaseOn

/-- The chemical potential 3(g2 − g3)/2 at which the 3×1 and 1×1 phases tie, minus the value 3(g3 − g1) at which the 3×1 and 2×1 phases tie, equals 9/2 times the difference between the weighted average (2·g1 + g2)/3 and the 3×1 energy g3. -/
theorem window_width_from_phase_energies (g1 g2 g3 : ℝ) :
    3 * (g2 - g3) / 2 - 3 * (g3 - g1) = 9 / 2 * ((2 * g1 + g2) / 3 - g3) := by
  ring

/-- For a ring of N = 2·ndim + nmon surface atoms, the unit and contact energies minus smu times the number of H atoms add up to Ω = N(sd/2 − smu) − s·nmon − j·nx. -/
theorem ring_grand_potential_in_terms_of_s_and_j (sd sm sv sw smu ndim nmon nx : ℝ) :
    ndim * sd + nmon * sm + nx * sv + (nmon - nx / 2) * sw - 2 * smu * (ndim + nmon) = (2 * ndim + nmon) * (sd / 2 - smu) - (smu - sm - sw + sd / 2) * nmon - (sw / 2 - sv) * nx := by
  ring

/-- With N = 2·ndim + nmon and the common term N(sd/2 − smu) left out, the grand potential −s·nmon − j·nx of an arrangement minus the 3×1 value −N(s + 2j)/3 equals 2/3 of the sum of s + 2j for each D–D contact and j − s for each M–M contact. -/
theorem grand_potential_relative_to_3x1_as_contact_costs (ndim nmon nx s j : ℝ) :
    (-s) * nmon - j * nx + (2 * ndim + nmon) * (s + 2 * j) / 3 = 2 / 3 * ((s + 2 * j) * (ndim - nx / 2) + (j - s) * (nmon - nx / 2)) := by
  ring

/-- For the six-atom ring at s = 0, where exp(s/kT) = 1, and for b > 0, the weight of the three 3×1 arrangements divided by the total weight of all five classes simplifies to exp(4b)/(1 + 4·exp(2b) + exp(4b)). -/
theorem probability_of_3x1_order_at_monohydride_dihydride_tie (b : ℝ) (hb : 0 < b) :
    3 * 1 ^ 2 * exp (4 * b) / (2 + 3 * 1 ^ 2 * exp (4 * b) + 6 * 1 ^ 2 * exp (2 * b) + 6 * 1 ^ 4 * exp (2 * b) + 1 ^ 6) = exp (4 * b) / (1 + 4 * exp (2 * b) + exp (4 * b)) := by
  field_simp
  ring

end StabilityOfTheHydrogenPhaseOn
